import Mathlib

/-!
# Shockley–Read–Hall lifetime in a p-type semiconductor

Electrons and holes in a p-type semiconductor recombine through one level in steady state. The level has density M, electron-occupied fraction occ and capture coefficients kn (electrons) and kp (holes); tn = 1/(kn·M), tp = 1/(kp·M). The densities n (electrons) and p (holes) have equilibrium values u0 and P and equal excess D. Emission enters through the densities u1 (electrons) and v1 (holes), with u1·v1 = u0·P. The lifetime, D over the recombination rate, is lifeF with u0 and lifeD without it; without u0, n/p is X = D/(P + D). Boltzmann statistics give u1 = A1·exp(−en/th) and v1 = A2·exp(−(G − en)/th), with level depth en below the conduction band, gap G, thermal energy th = kT and effective densities of states A1 (conduction band) and A2 (valence band).
-/

open Real

namespace ShockleyReadHallLifetimeInA

/-- At the given occupied fraction of the level, the net capture rates of electrons and holes per center are equal. -/
theorem occupation_balances_electron_and_hole_capture (n p u1 v1 kn kp occ : ℝ) (hn : 0 < n) (hp : 0 < p) (hu1 : 0 < u1) (hv1 : 0 < v1)
    (hkn : 0 < kn) (hkp : 0 < kp)
    (eocc : occ = (kn * n + kp * v1) / (kn * (n + u1) + kp * (p + v1))) :
    kn * ((1 - occ) * n - occ * u1) = kp * (occ * p - (1 - occ) * v1) := by
  subst eocc
  field_simp
  ring

/-- At the given occupied fraction, the net electron capture rate equals the Shockley–Read–Hall expression (n·p − u1·v1) / (tp·(n + u1) + tn·(p + v1)). -/
theorem recombination_rate_eq_shockley_read_hall (n p u1 v1 kn kp M occ : ℝ) (hn : 0 < n) (hp : 0 < p) (hu1 : 0 < u1) (hv1 : 0 < v1)
    (hkn : 0 < kn) (hkp : 0 < kp) (hM : 0 < M)
    (eocc : occ = (kn * n + kp * v1) / (kn * (n + u1) + kp * (p + v1))) :
    M * kn * ((1 - occ) * n - occ * u1) = (n * p - u1 * v1) / ((n + u1) / (kp * M) + (p + v1) / (kn * M)) := by
  subst eocc
  field_simp
  ring

/-- For equal excess densities of electrons and holes, the product of the carrier densities exceeds its equilibrium value by D·(u0 + P + D). -/
theorem density_product_excess_for_equal_excess_densities (P D u0 : ℝ) (hP : 0 < P) (hD : 0 < D) (hu0 : 0 < u0) :
    (u0 + D) * (P + D) - u0 * P = D * (u0 + P + D) := by
  ring

/-- With the equilibrium electron density neglected, the lifetime at a given equilibrium hole density is a straight line in the carrier ratio X, with the stated intercept and slope. -/
theorem lifetime_linear_in_carrier_ratio (u1 v1 P tn tp X : ℝ) (hu1 : 0 < u1) (hv1 : 0 < v1) (hP : 0 < P) (htn : 0 < tn)
    (htp : 0 < tp) (hX : 0 < X) (hne : P + P * X / (1 - X) ≠ 0) (hne1 : 1 - X ≠ 0) :
    (tp * (P * X / (1 - X) + u1) + tn * (P + P * X / (1 - X) + v1)) / (P + P * X / (1 - X)) = tn * (1 + v1 / P) + tp * u1 / P + X * (tp - tp * u1 / P - tn * v1 / P) := by
  field_simp
  ring

/-- At fixed equilibrium hole density, the derivative of the lifetime with respect to the carrier ratio X is tp − (tp·u1 + tn·v1)/P. -/
theorem deriv_lifetime_wrt_carrier_ratio (u1 v1 P tn tp X : ℝ) (hu1 : 0 < u1) (hv1 : 0 < v1) (hP : 0 < P) (htn : 0 < tn)
    (htp : 0 < tp) (hX : 0 < X) (hne : P + P * X / (1 - X) ≠ 0) (hne1 : 1 - X ≠ 0) :
    deriv (fun X ↦ (tp * (P * X / (1 - X) + u1) + tn * (P + P * X / (1 - X) + v1)) / (P + P * X / (1 - X))) X = tp - (tp * u1 + tn * v1) / P := by
  have hder : HasDerivAt (fun X ↦ (tp * (P * X / (1 - X) + u1) + tn * (P + P * X / (1 - X) + v1)) / (P + P * X / (1 - X))) _ X :=
    ((((((hasDerivAt_id' _).const_mul P).fun_div ((hasDerivAt_id' _).const_sub 1) hne1).add_const u1).const_mul tp).fun_add ((((((hasDerivAt_id' _).const_mul P).fun_div ((hasDerivAt_id' _).const_sub 1) hne1).const_add P).add_const v1).const_mul tn)).fun_div ((((hasDerivAt_id' _).const_mul P).fun_div ((hasDerivAt_id' _).const_sub 1) hne1).const_add P) hne
  rw [hder.deriv]
  field_simp
  ring

/-- At fixed excess density, the derivative of the lifetime with respect to the equilibrium hole density P is −(tp·D + tp·u1 + tn·v1)/(P + D)². -/
theorem deriv_lifetime_wrt_equilibrium_hole_density (u1 v1 P D tn tp : ℝ) (hu1 : 0 < u1) (hv1 : 0 < v1) (hP : 0 < P) (hD : 0 < D)
    (htn : 0 < tn) (htp : 0 < tp) :
    deriv (fun P ↦ (tp * (D + u1) + tn * (P + D + v1)) / (P + D)) P = (-(tp * D + tp * u1 + tn * v1)) / (P + D) ^ 2 := by
  have hder : HasDerivAt (fun P ↦ (tp * (D + u1) + tn * (P + D + v1)) / (P + D)) _ P :=
    (((((hasDerivAt_id' _).add_const D).add_const v1).const_mul tn).const_add (tp * (D + u1))).fun_div ((hasDerivAt_id' _).add_const D) (by positivity)
  rw [hder.deriv]
  ring

/-- Including the equilibrium electron density u0 changes the lifetime by u0·(tp − lifeD)/(P + u0 + D) at fixed excess density. -/
theorem lifetime_shift_from_equilibrium_electrons (u1 v1 P D tn tp u0 lifeD lifeF : ℝ) (hu1 : 0 < u1) (hv1 : 0 < v1) (hP : 0 < P)
    (hD : 0 < D) (htn : 0 < tn) (htp : 0 < tp) (hu0 : 0 < u0)
    (elifeD : lifeD = (tp * (D + u1) + tn * (P + D + v1)) / (P + D))
    (elifeF : lifeF = (tp * (u0 + D + u1) + tn * (P + D + v1)) / (P + u0 + D)) :
    lifeF - lifeD = u0 * (tp - lifeD) / (P + u0 + D) := by
  subst elifeF elifeD
  field_simp
  ring

/-- The derivative of the emission term tp·u1 + tn·v1 with respect to the level depth en is −(tp·u1 − tn·v1)/th. -/
theorem deriv_emission_term_wrt_level_depth (tn tp en th G A1 A2 : ℝ) (htn : 0 < tn) (htp : 0 < tp) (hen : 0 < en) (hth : 0 < th)
    (hG : 0 < G) (hA1 : 0 < A1) (hA2 : 0 < A2) :
    deriv (fun en ↦ tp * A1 * exp ((-en) / th) + tn * A2 * exp ((-(G - en)) / th)) en = (-(tp * A1 * exp ((-en) / th) - tn * A2 * exp ((-(G - en)) / th))) / th := by
  have hder : HasDerivAt (fun en ↦ tp * A1 * exp ((-en) / th) + tn * A2 * exp ((-(G - en)) / th)) _ en :=
    (((hasDerivAt_id' _).fun_neg.div_const th).exp.const_mul (tp * A1)).fun_add ((((hasDerivAt_id' _).const_sub G).fun_neg.div_const th).exp.const_mul (tn * A2))
  rw [hder.deriv]
  ring

end ShockleyReadHallLifetimeInA
